import Mathlib

/-!
# Temperature dependence of a Margules azeotrope with a heat of mixing

A binary liquid of negligible volume coexists with an ideal vapour at temperature tt; tr is a reference temperature, rr the gas constant, us = (1/tr − 1/tt)/rr. The amounts are n1, n2; x is component 1's mole fraction. The molar excess Gibbs energy is rr·tt·aa·x(1−x), with Margules parameter aa; the molar excess enthalpy is ws·x(1−x), with ws constant. The Margules parameter is ar at tr and Am = ar − ws·us at tt. The pure liquids have constant molar vaporisation enthalpies e1, e2. lnP1s, lnP2s and lnPs are logarithms of their vapour pressures and the azeotropic pressure, each divided by liquid 2's vapour pressure at tr. Ls = lnP1s − lnP2s equals lr at tr. xs is component 1's azeotropic mole fraction; xt is the wrong value obtained by freezing the Margules parameter at ar. γ₁, γ₂ are activity coefficients.
-/

open Real

namespace TemperatureDependenceOfAMargulesAzeotrope

/-- The derivative with respect to n1 of aa·n1·n2/(n1 + n2), the total excess Gibbs energy divided by rr·tt, is aa times the squared mole fraction of component 2. This derivative is ln γ₁. -/
theorem margules_log_activity_coefficient_one (aa n1 n2 : ℝ) (haa : 0 < aa) (hn1 : 0 < n1) (hn2 : 0 < n2) :
    deriv (fun n1 ↦ aa * n1 * n2 / (n1 + n2)) n1 = aa * (n2 / (n1 + n2)) ^ 2 := by
  have hder : HasDerivAt (fun n1 ↦ aa * n1 * n2 / (n1 + n2)) _ n1 :=
    (((hasDerivAt_id' _).const_mul aa).mul_const n2).fun_div ((hasDerivAt_id' _).add_const n2) (by positivity)
  rw [hder.deriv]
  field_simp
  ring

/-- The derivative of aa·n1·n2/(n1 + n2) with respect to n2, which is ln γ₂, is aa times the squared mole fraction of component 1. -/
theorem margules_log_activity_coefficient_two (aa n1 n2 : ℝ) (haa : 0 < aa) (hn1 : 0 < n1) (hn2 : 0 < n2) :
    deriv (fun n2 ↦ aa * n1 * n2 / (n1 + n2)) n2 = aa * (n1 / (n1 + n2)) ^ 2 := by
  have hder : HasDerivAt (fun n2 ↦ aa * n1 * n2 / (n1 + n2)) _ n2 :=
    ((hasDerivAt_id' _).const_mul (aa * n1)).fun_div ((hasDerivAt_id' _).const_add n1) (by positivity)
  rw [hder.deriv]
  field_simp
  ring

/-- The variable us = (1/tr − 1/tt)/rr has the temperature derivative 1/(rr·tt²). -/
theorem deriv_reciprocal_temperature_variable (tt tr rr : ℝ) (htt : 0 < tt) (htr : 0 < tr) (hrr : 0 < rr) :
    deriv (fun tt ↦ (1 / tr - 1 / tt) / rr) tt = 1 / (rr * tt ^ 2) := by
  have hder : HasDerivAt (fun tt ↦ (1 / tr - 1 / tt) / rr) _ tt :=
    (((hasDerivAt_const _ 1).fun_div (hasDerivAt_id' _) (by positivity)).const_sub (1 / tr)).div_const rr
  rw [hder.deriv]
  ring

/-- The difference of ln γ₁ = aa·(1 − x)² and ln γ₂ = aa·x² is aa·(1 − 2x). -/
theorem log_activity_coefficient_ratio_linear_in_composition (x aa : ℝ) (hx : 0 < x) (haa : 0 < aa) :
    aa * (1 - x) ^ 2 - aa * x ^ 2 = aa * (1 - 2 * x) := by
  ring

/-- With the Margules parameter frozen at ar, which neglects the heat of mixing, the predicted azeotropic mole fraction (1 + Ls/ar)/2 has the temperature derivative (e1 − e2)/(2·ar·rr·tt²). -/
theorem azeotrope_drift_with_frozen_margules_parameter (tt tr rr e1 e2 lr ar : ℝ) (htt : 0 < tt) (htr : 0 < tr) (hrr : 0 < rr) (he1 : 0 < e1)
    (he2 : 0 < e2) (hlr : 0 < lr) (har : 0 < ar) :
    deriv (fun tt ↦ (1 + (lr + (e1 - e2) * ((1 / tr - 1 / tt) / rr)) / ar) / 2) tt = (e1 - e2) / (2 * ar * rr * tt ^ 2) := by
  have hder : HasDerivAt (fun tt ↦ (1 + (lr + (e1 - e2) * ((1 / tr - 1 / tt) / rr)) / ar) / 2) _ tt :=
    ((((((((hasDerivAt_const _ 1).fun_div (hasDerivAt_id' _) (by positivity)).const_sub (1 / tr)).div_const rr).const_mul (e1 - e2)).const_add lr).div_const ar).const_add 1).div_const 2
  rw [hder.deriv]
  ring

/-- With the Margules parameter ar − ws·us, the Gibbs–Helmholtz expression, −rr·tt² times the temperature derivative of (ar − ws·us)·x(1 − x) at fixed composition, equals the excess enthalpy ws·x(1 − x). -/
theorem gibbs_helmholtz_gives_excess_enthalpy (x tt tr rr ws ar : ℝ) (hx : 0 < x) (htt : 0 < tt) (htr : 0 < tr) (hrr : 0 < rr)
    (hws : 0 < ws) (har : 0 < ar) :
    (-rr) * tt ^ 2 * deriv (fun tt ↦ (ar - ws * ((1 / tr - 1 / tt) / rr)) * x * (1 - x)) tt = ws * x * (1 - x) := by
  have hder : HasDerivAt (fun tt ↦ (ar - ws * ((1 / tr - 1 / tt) / rr)) * x * (1 - x)) _ tt :=
    (((((((hasDerivAt_const _ 1).fun_div (hasDerivAt_id' _) (by positivity)).const_sub (1 / tr)).div_const rr).const_mul ws).const_sub ar).mul_const x).mul_const (1 - x)
  rw [hder.deriv]
  field_simp
  ring

/-- For Am ≠ 0, the value xs = (1 + Ls/Am)/2 satisfies the azeotrope condition in logarithmic form, lnP1s + ln γ₁ = lnP2s + ln γ₂. -/
theorem composition_satisfies_azeotrope_condition (tt tr rr e1 e2 ws lr ar us Am lnP1s lnP2s Ls xs : ℝ) (htt : 0 < tt) (htr : 0 < tr)
    (hrr : 0 < rr) (he1 : 0 < e1) (he2 : 0 < e2) (hws : 0 < ws) (hlr : 0 < lr) (har : 0 < ar)
    (hne : Am ≠ 0) (eus : us = (1 / tr - 1 / tt) / rr) (eAm : Am = ar - ws * us)
    (elnP1s : lnP1s = lr + e1 * us) (elnP2s : lnP2s = e2 * us)
    (eLs : Ls = lr + (e1 - e2) * us) (exs : xs = (1 + Ls / Am) / 2) :
    lnP1s + Am * (1 - xs) ^ 2 = lnP2s + Am * xs ^ 2 := by
  subst exs eLs elnP2s elnP1s eAm eus
  grind

/-- For Am ≠ 0, the logarithmic azeotropic pressure lnP1s + Am·(1 − xs)² equals the mean of lnP1s and lnP2s plus Am/4 + Ls²/(4·Am). -/
theorem log_azeotropic_pressure_symmetric_form (tt tr rr e1 e2 ws lr ar us Am Ls lnP1s lnP2s xs lnPs : ℝ) (htt : 0 < tt) (htr : 0 < tr)
    (hrr : 0 < rr) (he1 : 0 < e1) (he2 : 0 < e2) (hws : 0 < ws) (hlr : 0 < lr) (har : 0 < ar)
    (hne : Am ≠ 0) (hne1 : 4 * Am ≠ 0) (eus : us = (1 / tr - 1 / tt) / rr)
    (eAm : Am = ar - ws * us) (eLs : Ls = lr + (e1 - e2) * us)
    (elnP1s : lnP1s = lr + e1 * us) (elnP2s : lnP2s = e2 * us) (exs : xs = (1 + Ls / Am) / 2)
    (elnPs : lnPs = lnP1s + Am * (1 - xs) ^ 2) :
    lnPs = (lnP1s + lnP2s) / 2 + Am / 4 + Ls ^ 2 / (4 * Am) := by
  subst elnPs exs elnP2s elnP1s eLs eAm eus
  grind

/-- For Am ≠ 0, freezing the Margules parameter at ar changes the calculated azeotropic mole fraction at the same temperature by xt − xs = −ws·us·Ls/(2·ar·Am). -/
theorem composition_error_of_frozen_margules_parameter (tt tr rr e1 e2 ws lr ar us Am Ls xs xt : ℝ) (htt : 0 < tt) (htr : 0 < tr) (hrr : 0 < rr)
    (he1 : 0 < e1) (he2 : 0 < e2) (hws : 0 < ws) (hlr : 0 < lr) (har : 0 < ar) (hne : Am ≠ 0)
    (hne1 : 2 * ar * Am ≠ 0) (eus : us = (1 / tr - 1 / tt) / rr) (eAm : Am = ar - ws * us)
    (eLs : Ls = lr + (e1 - e2) * us) (exs : xs = (1 + Ls / Am) / 2)
    (ext : xt = (1 + Ls / ar) / 2) :
    xt - xs = (-ws) * us * Ls / (2 * ar * Am) := by
  subst ext exs eLs eAm eus
  grind

/-- At the wrongly predicted composition xt, the logarithm of the relative volatility, Ls + Am·(1 − 2·xt), taken with the correct Margules parameter Am, equals ws·us·Ls/ar. -/
theorem log_relative_volatility_at_frozen_parameter_composition (tt tr rr e1 e2 ws lr ar us Am Ls xt : ℝ) (htt : 0 < tt) (htr : 0 < tr) (hrr : 0 < rr)
    (he1 : 0 < e1) (he2 : 0 < e2) (hws : 0 < ws) (hlr : 0 < lr) (har : 0 < ar)
    (eus : us = (1 / tr - 1 / tt) / rr) (eAm : Am = ar - ws * us)
    (eLs : Ls = lr + (e1 - e2) * us) (ext : xt = (1 + Ls / ar) / 2) :
    Ls + Am * (1 - 2 * xt) = ws * us * Ls / ar := by
  subst ext eLs eAm eus
  field_simp
  ring

end TemperatureDependenceOfAMargulesAzeotrope
